import Mathlib

/-!
# Quartic coefficients of a crystal mode renormalised by cubic coupling

A crystal's energy per cell is even in a mode amplitude u and depends on a stable coordinate y, such as a strain. The quartic model is sa·u² + sb·u⁴ + sg·y·u² + sC·y²/2, with harmonic coefficient sa, clamped (y = 0) quartic coefficient sb, cubic coupling sg, positive stiffness sC and response coefficient ss = −sg/sC. In the double-well identity, sb is any positive quartic coefficient, clamped or relaxed.

For a first-order transition, the relaxed quartic coefficient is −bb and the relaxed sixth-order coefficient is sd, with bb and sd positive. Efirst is the relaxed energy truncated after u⁶, written in x = u².

For a polar mode in a cubic crystal, ux, uy, uz are its components along the cube axes, usq is its squared amplitude, and Qs = ux²uy² + uy²uz² + uz²ux² is the anisotropic quartic invariant.
-/

open Real

namespace QuarticCoefficientsOfACrystalMode

/-- At fixed mode amplitude u, the derivative of the quartic-model energy with respect to y vanishes at y = ss·u². -/
theorem energy_stationary_at_relaxed_coordinate (u sb sC sa sg ss : ℝ) (hu : 0 < u) (hsb : 0 < sb) (hsC : 0 < sC) (ess : ss = (-sg) / sC) :
    deriv (fun y ↦ sa * u ^ 2 + sb * u ^ 4 + sg * y * u ^ 2 + sC * y ^ 2 / 2) (ss * u ^ 2) = 0 := by
  subst ess
  have hder : HasDerivAt (fun y ↦ sa * u ^ 2 + sb * u ^ 4 + sg * y * u ^ 2 + sC * y ^ 2 / 2) _ ((-sg) / sC * u ^ 2) :=
    ((((hasDerivAt_id' _).const_mul sg).mul_const (u ^ 2)).const_add (sa * u ^ 2 + sb * u ^ 4)).fun_add ((((hasDerivAt_id' _).fun_pow 2).const_mul sC).div_const 2)
  rw [hder.deriv]
  grind

/-- At y = ss·u², the quartic-model energy equals sa·u² + (sb − sg²/(2·sC))·u⁴. The harmonic coefficient is unchanged, and sg²/(2·sC) is subtracted from the quartic one. -/
theorem relaxed_energy_has_renormalised_quartic_coefficient (u sb sC sa sg ss : ℝ) (hu : 0 < u) (hsb : 0 < sb) (hsC : 0 < sC) (ess : ss = (-sg) / sC) :
    sa * u ^ 2 + sb * u ^ 4 + sg * (ss * u ^ 2) * u ^ 2 + sC * (ss * u ^ 2) ^ 2 / 2 = sa * u ^ 2 + (sb - sg ^ 2 / (2 * sC)) * u ^ 4 := by
  subst ess
  field_simp
  ring

/-- For a positive quartic coefficient sb, the energy sa·u² + sb·u⁴ equals sb times the square of u² + sa/(2·sb), minus sa²/(4·sb). -/
theorem double_well_energy_completed_square (u sb sa : ℝ) (hu : 0 < u) (hsb : 0 < sb) :
    sa * u ^ 2 + sb * u ^ 4 = sb * (u ^ 2 + sa / (2 * sb)) ^ 2 - sa ^ 2 / (4 * sb) := by
  field_simp
  ring

/-- The sixth-order energy sa·x − bb·x² + sd·x³ equals x times the bracket sd·(x − bb/(2·sd))² + sa − bb²/(4·sd). -/
theorem sixth_order_energy_completed_square (x sd bb sa Efirst : ℝ) (hx : 0 < x) (hsd : 0 < sd) (hbb : 0 < bb)
    (eEfirst : Efirst = sa * x - bb * x ^ 2 + sd * x ^ 3) :
    Efirst = x * (sd * (x - bb / (2 * sd)) ^ 2 + sa - bb ^ 2 / (4 * sd)) := by
  subst eEfirst
  field_simp
  ring

/-- With the harmonic coefficient at its transition value bb²/(4·sd), the sixth-order energy at the barrier position x = bb/(6·sd) equals bb³/(54·sd²). -/
theorem sixth_order_energy_at_barrier_position (sd bb : ℝ) (hsd : 0 < sd) (hbb : 0 < bb) :
    bb ^ 2 / (4 * sd) * (bb / (6 * sd)) - bb * (bb / (6 * sd)) ^ 2 + sd * (bb / (6 * sd)) ^ 3 = bb ^ 3 / (54 * sd ^ 2) := by
  field_simp
  ring

/-- The expression 4·sd/27 times the cube of bb/(2·sd), the jump of the squared amplitude at the transition, equals the barrier height bb³/(54·sd²). -/
theorem barrier_height_in_terms_of_jump (sd bb : ℝ) (hsd : 0 < sd) (hbb : 0 < bb) :
    4 * sd * (bb / (2 * sd)) ^ 3 / 27 = bb ^ 3 / (54 * sd ^ 2) := by
  field_simp
  ring

/-- The squared deviations of ux², uy² and uz² from their mean usq/3 sum to (2/3)·(usq² − 3·Qs). -/
theorem squared_norm_of_traceless_part_of_squared_components (ux uy uz Qs usq : ℝ) (eQs : Qs = ux ^ 2 * uy ^ 2 + uy ^ 2 * uz ^ 2 + uz ^ 2 * ux ^ 2)
    (eusq : usq = ux ^ 2 + uy ^ 2 + uz ^ 2) :
    (ux ^ 2 - usq / 3) ^ 2 + (uy ^ 2 - usq / 3) ^ 2 + (uz ^ 2 - usq / 3) ^ 2 = 2 / 3 * (usq ^ 2 - 3 * Qs) := by
  subst eusq eQs
  ring

end QuarticCoefficientsOfACrystalMode
